import Mathlib

/-!
# Clausius-Mossotti relation and density rule for a porous dielectric

A dielectric solid contains N polarizable units per volume, each with dipole moment αE_loc, where E_loc = E + P/(3ε₀) is the Lorentz local field, E the field and P the polarization. With u = Nα/ε₀, the relative permittivity is 1 + u/(1 − u/3).

Pores with relative permittivity 1 thin out the solid. The dense solid has relative permittivity g, and w is the solid fraction, that is, one minus the porosity. The density rule keeps α and the Lorentz form and replaces N by wN. This gives the porous solid the effective relative permittivity (1 + 2wβ)/(1 − wβ), with β = (g − 1)/(g + 2).
-/

open Real

namespace ClausiusMossottiRelationAndDensityRule

/-- If the relative permittivity is k = 1 + u/(1 − u/3), then (k − 1)/(k + 2) = u/3, which is the Clausius-Mossotti relation. -/
theorem clausius_mossotti_of_lorentz_permittivity (u : ℝ) (hu : 0 < u) (hne : 1 + u / (1 - u / 3) + 2 ≠ 0) (hne1 : 1 - u / 3 ≠ 0) :
    (1 + u / (1 - u / 3) - 1) / (1 + u / (1 - u / 3) + 2) = u / 3 := by
  grind

/-- The effective relative permittivity from the density rule, (1 + 2wβ)/(1 − wβ) with β = (g − 1)/(g + 2), equals 1 + 3w(g − 1)/[3 + (1 − w)(g − 1)]. -/
theorem density_rule_permittivity_eq_one_add_excess (g w : ℝ) (hg : 0 < g) (hw : 0 < w) (hne : 1 - w * (g - 1) / (g + 2) ≠ 0)
    (hne1 : 3 + (1 - w) * (g - 1) ≠ 0) :
    (1 + 2 * w * (g - 1) / (g + 2)) / (1 - w * (g - 1) / (g + 2)) = 1 + 3 * w * (g - 1) / (3 + (1 - w) * (g - 1)) := by
  grind

end ClausiusMossottiRelationAndDensityRule
